import Mathlib

/-!
# Electron addition cost and tunnelling rate factors of a Coulomb-blockade island

A metallic-like island with a continuous level spectrum is coupled to leads by weak tunnel junctions and to a gate by a capacitor. Leads and island share the temperature T. Electrons tunnel one at a time with golden-rule rates, and tunnel matrix elements and densities of states are constant.

The island holds k electrons, and q = (C_g V_g + q₀)/e, with gate capacitance C_g, gate voltage V_g, offset charge q₀ and elementary charge e > 0. In units of e²/C, with C the total capacitance, the electrostatic energy at zero bias is (k − q)²/2, up to a term independent of k.

For tunnelling through one junction, x = y/(k_B T), where y is the energy cost of entering the island, measured between the Fermi levels of lead and island, and k_B is Boltzmann's constant. In a common unit, the rate factor is x/(exp x − 1) for entering and x/(1 − exp(−x)) for leaving.
-/

open Real

namespace ElectronAdditionCostAndTunnellingRate

/-- For positive k and q, raising the electron number from k to k + 1 changes the electrostatic energy by k + 1/2 − q, in units of e²/C. -/
theorem electrostatic_cost_of_adding_one_electron (q k : ℝ) (hq : 0 < q) (hk : 0 < k) :
    ((k + 1 - q) ^ 2 - (k - q) ^ 2) / 2 = k + 1 / 2 - q := by
  ring

/-- For a positive energy cost of entering the island, the rate factor for leaving exceeds the one for entering by exactly x, the cost in units of k_B T. -/
theorem leaving_sub_entering_rate_factor (x : ℝ) (hx : 0 < x) (hne : 1 - exp (-x) ≠ 0) (hne1 : exp x - 1 ≠ 0) :
    x / (1 - exp (-x)) - x / (exp x - 1) = x := by
  simp only [Real.exp_add, Real.exp_sub, Real.exp_neg]
  field_simp

end ElectronAdditionCostAndTunnellingRate
